import Mathlib

/-!
# Thickness window and voltage margin of a biased antiferroelectric memory film

An antiferroelectric film of thickness t stores a bit at zero applied voltage if both its antipolar and polar states persist. It turns polar when the field rises to f and returns when the field falls to b (thickness-independent thresholds, 0<b<f). Leakage and fringing are neglected. The built-in bias voltage is u.

With only an electrode work-function difference ΔW, u=ΔW/e (e: elementary charge), and the storage window is u/f < t < u/b.

With fixed charge q on an isolated plate under the film, coupled to the bottom electrode by capacitance κ (both per film area), u=ΔW/e+q/κ. The switchable polarization Pₛ opposes this bias by the voltage p=Pₛ/κ. With ℓ=εₐ/κ (εₐ: absolute film permittivity), the window is u/f−ℓ < t < (u−p)/b−ℓ. The voltage margins of the antipolar and polar states are f(t+ℓ)−u and u−p−b(t+ℓ); they are equal at t+ℓ=(2u−p)/(f+b).
-/

open Real

namespace ThicknessWindowAndVoltageMarginOf

/-- For a bias from a work-function difference alone, the harmonic mean of the window ends u/f and u/b equals 2u/(f+b), the thickness at which the field lies midway between the thresholds. -/
theorem harmonic_mean_of_window_ends (u f b : ℝ) (hu : 0 < u) (hf : 0 < f) (hb : 0 < b) :
    2 / (f / u + b / u) = 2 * u / (f + b) := by
  field_simp

/-- At the bias u = pf/(f−b), the width (u−p)/b − u/f of the thickness window is zero. -/
theorem window_width_zero_at_critical_bias (p f b : ℝ) (hp : 0 < p) (hf : 0 < f) (hb : 0 < b) (hne : f - b ≠ 0) :
    (p * f / (f - b) - p) / b - p * f / (f - b) / f = 0 := by
  field_simp
  ring

/-- At the thickness of equal margins, where t+ℓ = (2u−p)/(f+b), the voltage margin f(t+ℓ) − u of the antipolar state equals ((f−b)u − fp)/(f+b). -/
theorem voltage_margin_at_equal_margin_thickness (p u f b : ℝ) (hp : 0 < p) (hu : 0 < u) (hf : 0 < f) (hb : 0 < b) :
    f * (2 * u - p) / (f + b) - u = ((f - b) * u - f * p) / (f + b) := by
  field_simp
  ring

end ThicknessWindowAndVoltageMarginOf
